import Mathlib

/-!
# Interlayer phase of an electron on open Fermi sheets in a tilted magnetic field

A metal has chains along x, spaced b along y and c along z, and two open Fermi sheets s = ±1 with energy ħv_F(s·k_x − k_F) − 2t_b cos(k_y b) − 2t_c cos(k_z c). Here v_F and k_F are the Fermi velocity and wavenumber, and t_b, t_c are hoppings. A magnetic field B is tilted by Θ from z towards x. For semiclassical electrons of charge −e, as t_c → 0, the phases φ = k_y b and χ = k_z c obey dφ/dt = s·w and dχ/dt = g·w·sin φ.

In the theorems, t is time, w = e·v_F·b·B·cos Θ/ħ is the orbital angular frequency, g = (2t_b·c/(ħv_F))·tan Θ is the amplitude of χ, p is φ at t = 0, and A is the constant about which χ swings. All five are assumed positive. Derivatives are with respect to t.
-/

open Real

namespace InterlayerPhaseOfAnElectronOn

/-- On the right sheet, where φ = p + w·t, the interlayer phase χ(t) = A − g·cos φ has time derivative g·w·sin φ. -/
theorem interlayer_phase_rate_on_right_sheet (t g w p A : ℝ) (ht : 0 < t) (hg : 0 < g) (hw : 0 < w) (hp : 0 < p) (hA : 0 < A) :
    deriv (fun t ↦ A - g * cos (p + w * t)) t = g * w * sin (p + w * t) := by
  have hder : HasDerivAt (fun t ↦ A - g * cos (p + w * t)) _ t :=
    ((((hasDerivAt_id' _).const_mul w).const_add p).cos.const_mul g).const_sub A
  rw [hder.deriv]
  ring

/-- On the left sheet, where φ = p − w·t, the interlayer phase χ(t) = A + g·cos φ has time derivative g·w·sin φ. -/
theorem interlayer_phase_rate_on_left_sheet (t g w p A : ℝ) (ht : 0 < t) (hg : 0 < g) (hw : 0 < w) (hp : 0 < p) (hA : 0 < A) :
    deriv (fun t ↦ A + g * cos (p - w * t)) t = g * w * sin (p - w * t) := by
  have hder : HasDerivAt (fun t ↦ A + g * cos (p - w * t)) _ t :=
    ((((hasDerivAt_id' _).const_mul w).const_sub p).cos.const_mul g).const_add A
  rw [hder.deriv]
  ring

end InterlayerPhaseOfAnElectronOn
